import Mathlib

/-!
# Two coupled film electrodes: charge-transfer slope and noise impedance

Two metal films in one electrolyte are joined by a zero-resistance ammeter, and a voltmeter reads their common potential. Both exchange electrons with the same redox couple, n per event.

For one film, x = nev/kT is the metal potential v, measured from equilibrium, in units of kT/(ne). In units of the exchange current, the anodic partial current is taken as exp(al·x) and the magnitude of the cathodic one as exp(−(1 − al)·x), so al is the share of x that acts on the anodic current.

For the pair, za is the common modulus of the two interface impedances, and s = S₁/S₂ is the ratio of the spectral densities of the films' current noise sources. The films respond linearly and the sources are independent. The squared noise impedance is the voltage noise spectrum divided by the current noise spectrum.
-/

open Real

namespace TwoCoupledFilmElectrodesChargeTransfer

/-- At equilibrium, the derivative of the net anodic current with respect to x, in units of the exchange current, is 1 for every positive al. -/
theorem net_current_slope_at_equilibrium_eq_one (al : ℝ) (hal : 0 < al) :
    deriv (fun x ↦ exp (al * x) - exp ((-(1 - al)) * x)) 0 = 1 := by
  have hder : HasDerivAt (fun x ↦ exp (al * x) - exp ((-(1 - al)) * x)) _ 0 :=
    ((hasDerivAt_id' _).const_mul al).exp.fun_sub ((hasDerivAt_id' _).const_mul (-(1 - al))).exp
  rw [hder.deriv]
  norm_num

/-- If both films have the same impedance modulus za, the expression for the squared noise impedance equals za², whatever the ratio s of the two source strengths. -/
theorem noise_impedance_sq_of_equal_moduli (za s : ℝ) (hza : 0 < za) (hs : 0 < s) :
    za ^ 2 * za ^ 2 * (s + 1) / (za ^ 2 * s + za ^ 2) = za ^ 2 := by
  field_simp

end TwoCoupledFilmElectrodesChargeTransfer
